import Mathlib

/-!
# Growth rates in a four-layer wedding-cake mound

A mound grows by deposition as a stack of one-layer-high islands, here with four layers. The symbols a1, a2 and a3 are the coverages of layers 1, 2 and 3, each as a fraction of the mound base; the substrate has coverage 1. No atoms desorb or leave the base. An atom landing on an exposed lower terrace joins the ascending step, and an atom landing on the top layer steps down and joins that layer's edge. Per monolayer deposited, the coverages of layers 1 to 4 therefore grow at the rates 1 − a1, a1 − a2, a2 − a3 and a3. The height h is the local number of layers, and its mean square over the base is the sum of the coverages of layers n = 1 to 4, weighted by 2n − 1.
-/

open Real

namespace GrowthRatesInAFourLayer

/-- The growth rates of the four layer coverages add up to 1, that is, to one monolayer of material per monolayer deposited. -/
theorem sum_of_four_layer_growth_rates_eq_one (a1 a2 a3 : ℝ) (ha1 : 0 < a1) (ha2 : 0 < a2) (ha3 : 0 < a3) :
    1 - a1 + (a1 - a2) + (a2 - a3) + a3 = 1 := by
  ring

/-- The growth rates of the four layers, weighted by 1, 3, 5 and 7, add up to 1 plus twice the total coverage of the three layers below the top. This weighted sum is the rate at which the mean square height grows per monolayer deposited. -/
theorem mean_square_height_rate_eq_one_add_twice_lower_coverages (a1 a2 a3 : ℝ) (ha1 : 0 < a1) (ha2 : 0 < a2) (ha3 : 0 < a3) :
    1 * (1 - a1) + 3 * (a1 - a2) + 5 * (a2 - a3) + 7 * a3 = 1 + 2 * (a1 + a2 + a3) := by
  ring

end GrowthRatesInAFourLayer
